import Mathlib

/-!
# Height spectrum of an initially flat surface under cluster impacts

Clusters strike a surface at normal incidence, independently and uniformly distributed. Each impact removes the volume v from a spot treated as a point. On a small slope ∇h of the height h, each impact also moves material downhill, with a mean sum of volume times displacement equal to −m∇h; the scatter about this mean is ignored. The surface is flat at the start.

The dose f is the number of impacts per area, and k is the wavenumber of a height wave (2π divided by its wavelength). S is the height spectrum ⟨|hₖ|²⟩/A at wavenumber k and dose f, where hₖ is the integral of h·exp(−ik·r) over a large periodic area A, with k in the exponent standing for the wavevector.
-/

open Real

namespace HeightSpectrumOfAnInitiallyFlat

/-- The height spectrum S = v²/(2mk²) · [1 − exp(−2mk²f)] satisfies the rate equation dS/df = v² − 2mk²S, with roughening by volume removal and smoothing by downhill motion. -/
theorem height_spectrum_satisfies_dose_equation (k m v f S : ℝ) (hk : 0 < k) (hm : 0 < m) (hv : 0 < v) (hf : 0 < f)
    (eS : S = v ^ 2 / (2 * m * k ^ 2) * (1 - exp ((-2) * m * k ^ 2 * f))) :
    deriv (fun f ↦ v ^ 2 / (2 * m * k ^ 2) * (1 - exp ((-2) * m * k ^ 2 * f))) f = v ^ 2 - 2 * m * k ^ 2 * S := by
  subst eS
  have hder : HasDerivAt (fun f ↦ v ^ 2 / (2 * m * k ^ 2) * (1 - exp ((-2) * m * k ^ 2 * f))) _ f :=
    (((hasDerivAt_id' _).const_mul ((-2) * m * k ^ 2)).exp.const_sub 1).const_mul (v ^ 2 / (2 * m * k ^ 2))
  rw [hder.deriv]
  field_simp
  ring

/-- At zero dose, the expression v²/(2mk²) · [1 − exp(−2mk²f)] for the height spectrum is zero, as required for a surface that starts flat. -/
theorem height_spectrum_zero_at_zero_dose (k m v : ℝ) (hk : 0 < k) (hm : 0 < m) (hv : 0 < v) :
    v ^ 2 / (2 * m * k ^ 2) * (1 - exp ((-2) * m * k ^ 2 * 0)) = 0 := by
  norm_num

end HeightSpectrumOfAnInitiallyFlat
